import Mathlib

/-!
# Fowler–Nordheim tunnelling from a spherical asperity: surface field, state counting and the WKB exponent

Electrons tunnel from a spherical asperity of radius rs through a concentric, uniform, charge-free oxide of thickness Xs, with voltage Vs between equipotential electrodes. At distance rho from the centre, the potential relative to the asperity is Vs(1/rs−1/rho)/(1/rs−1/(rs+Xs)). The band is parabolic with effective mass msy; ks is the wave vector's magnitude along the interface, and hb is ħ.

With barrier height φ, elementary charge q and surface field Eₐ, ls = φ/(qEₐ) is the tunnelling length at constant field, and et = ls/rs. At distance x from the surface, neglecting image forces, the oxide band edge lies φ(1−u) above the Fermi level, where u = rs·x/(ls(rs+x)).

The WKB exponent at the Fermi level is its constant-field value times g = (3/2)∫₀¹√(1−u)/(1−et·u)² du. Its slope against the inverse nominal field Xs/Vs is the constant-field slope times s = d(et·g)/d(et).
-/

open Real

namespace FowlerNordheimTunnellingFromASpherical

/-- The radial derivative of the potential at the asperity surface, which is the field magnitude there, equals the nominal field Vs/Xs times the enhancement factor 1 + Xs/rs. -/
theorem asperity_surface_field_eq_enhanced_nominal_field (rs Xs Vs : ℝ) (hrs : 0 < rs) (hXs : 0 < Xs) (hVs : 0 < Vs)
    (hne : 1 / rs - 1 / (rs + Xs) ≠ 0) :
    deriv (fun rho ↦ Vs * (1 / rs - 1 / rho) / (1 / rs - 1 / (rs + Xs))) rs = (1 + Xs / rs) * Vs / Xs := by
  have hder : HasDerivAt (fun rho ↦ Vs * (1 / rs - 1 / rho) / (1 / rs - 1 / (rs + Xs))) _ rs :=
    ((((hasDerivAt_const _ 1).fun_div (hasDerivAt_id' _) (by positivity)).const_sub (1 / rs)).const_mul Vs).div_const (1 / rs - 1 / (rs + Xs))
  rw [hder.deriv]
  grind

/-- The surface field on the asperity is the sum of the flat-capacitor field Vs/Xs and the surface field Vs/rs of an isolated sphere at potential Vs. -/
theorem asperity_field_eq_flat_field_add_sphere_field (rs Xs Vs : ℝ) (hrs : 0 < rs) (hXs : 0 < Xs) (hVs : 0 < Vs) :
    (1 + Xs / rs) * Vs / Xs = Vs / Xs + Vs / rs := by
  field_simp

/-- The number of transverse states per unit area, per spin and per unit ks, 2π·ks/(2π)², divided by the derivative of the transverse energy hb²ks²/(2·msy) with respect to ks, equals the constant msy/(2π·hb²). -/
theorem transverse_density_of_states_eq_const (msy hb ks : ℝ) (hmsy : 0 < msy) (hhb : 0 < hb) (hks : 0 < ks)
    (hne : deriv (fun ks ↦ hb ^ 2 * ks ^ 2 / (2 * msy)) ks ≠ 0) :
    2 * π * ks / (2 * π) ^ 2 / deriv (fun ks ↦ hb ^ 2 * ks ^ 2 / (2 * msy)) ks = msy / (2 * π * hb ^ 2) := by
  have hder : HasDerivAt (fun ks ↦ hb ^ 2 * ks ^ 2 / (2 * msy)) _ ks :=
    (((hasDerivAt_id' _).fun_pow 2).const_mul (hb ^ 2)).div_const (2 * msy)
  rw [hder.deriv]
  field_simp
  ring

/-- With the asperity radius written as rs = ls/et, inserting the distance x = ls·u/(1 − et·u) into the fractional drop of the band edge, rs·x/(ls(rs + x)), gives back u. -/
theorem path_distance_inverts_band_edge_substitution (ls u et : ℝ) (hls : 0 < ls) (hu : 0 < u) (het : 0 < et)
    (hne : ls * (ls / et + ls * u / (1 - et * u)) ≠ 0) (hne1 : 1 - et * u ≠ 0) :
    ls / et * (ls * u / (1 - et * u)) / (ls * (ls / et + ls * u / (1 - et * u))) = u := by
  field_simp
  ring

/-- The distance x = ls·u/(1 − et·u) along the tunnelling path has derivative ls/(1 − et·u)² with respect to u. -/
theorem deriv_path_distance_wrt_band_edge_drop (ls u et : ℝ) (hls : 0 < ls) (hu : 0 < u) (het : 0 < et) (hne : 1 - et * u ≠ 0)
    (hne1 : (1 - et * u) ^ 2 ≠ 0) :
    deriv (fun u ↦ ls * u / (1 - et * u)) u = ls / (1 - et * u) ^ 2 := by
  have hder : HasDerivAt (fun u ↦ ls * u / (1 - et * u)) _ u :=
    ((hasDerivAt_id' _).const_mul ls).fun_div (((hasDerivAt_id' _).const_mul et).const_sub 1) hne
  rw [hder.deriv]
  ring

/-- The derivative with respect to et of et/(1 − et·u)², the weight of √(1 − u) in the integral for et·g, is (1 + et·u)/(1 − et·u)³, the weight in the integral for the slope factor s. -/
theorem slope_weight_eq_deriv_scaled_exponent_weight (u et : ℝ) (hu : 0 < u) (het : 0 < et) (hne : (1 - et * u) ^ 2 ≠ 0)
    (hne1 : (1 - et * u) ^ 3 ≠ 0) :
    deriv (fun et ↦ et / (1 - et * u) ^ 2) et = (1 + et * u) / (1 - et * u) ^ 3 := by
  have hder : HasDerivAt (fun et ↦ et / (1 - et * u) ^ 2) _ et :=
    (hasDerivAt_id' _).fun_div ((((hasDerivAt_id' _).mul_const u).const_sub 1).fun_pow 2) hne
  rw [hder.deriv]
  grind

/-- The weight (1 + et·u)/(1 − et·u)³ in the integral for the slope factor s has derivative 4u with respect to et at et = 0. -/
theorem deriv_slope_weight_at_zero_eq_four_mul (u : ℝ) (hu : 0 < u) (hne : (1 - 0 * u) ^ 3 ≠ 0) :
    deriv (fun et ↦ (1 + et * u) / (1 - et * u) ^ 3) 0 = 4 * u := by
  have hder : HasDerivAt (fun et ↦ (1 + et * u) / (1 - et * u) ^ 3) _ 0 :=
    (((hasDerivAt_id' _).mul_const u).const_add 1).fun_div ((((hasDerivAt_id' _).mul_const u).const_sub 1).fun_pow 3) (by positivity)
  rw [hder.deriv]
  ring

end FowlerNordheimTunnellingFromASpherical
